import Mathlib

/-!
# Policy iteration for run-to-run control with one state and one input

A noise-free process with state deviation sx and recipe input su has the next state sa·sx + sb·su. Each run costs ss·sx² + sr·su². The present rule is u = −sk·x, with closed-loop factor sa − sb·sk. If this factor has modulus below 1, sP·x² is the cost summed over all runs from state x under that rule. sG = sr + sb²·sP is the coefficient of su² in the cost of using su now and the present rule afterwards, and sKp is the improved gain, which minimises that cost.

A general Q-function is written ha·x² + 2·hb·x·u + hd·u². Its minimum over u is (ha − hb²/hd)·x², reached at u = −(hb/hd)·x. The numbers d1, d2, d3 are the changes of ha, hb, hd per unit of the parameter t.
-/

open Real

namespace PolicyIterationForRunToRun

/-- The cost of one run plus the change of sP·x² from the present state to the next equals sG times a difference of two squares. The first is the square of the input's deviation from the improved rule, the second that of the gain change times the state. -/
theorem run_cost_add_value_change_eq_gain_squares (sa sb sk sr ss sx su sP sG sKp : ℝ) (hsa : 0 < sa) (hsb : 0 < sb) (hsk : 0 < sk)
    (hsr : 0 < sr) (hss : 0 < ss) (hsx : 0 < sx) (hsu : 0 < su)
    (hne : 1 - (sa - sb * sk) ^ 2 ≠ 0) (hne1 : sG ≠ 0)
    (esP : sP = (ss + sr * sk ^ 2) / (1 - (sa - sb * sk) ^ 2)) (esG : sG = sr + sb ^ 2 * sP)
    (esKp : sKp = sb * sP * sa / sG) :
    ss * sx ^ 2 + sr * su ^ 2 + sP * (sa * sx + sb * su) ^ 2 - sP * sx ^ 2 = sG * ((su + sKp * sx) ^ 2 - (sk - sKp) ^ 2 * sx ^ 2) := by
  subst esKp esG esP
  grind

/-- The derivative at t = 0 of the coefficient of x² in the minimised Q-function is d1 − 2K·d2 + K²·d3, where K = hb/hd is the minimising gain at t = 0. -/
theorem deriv_minimized_q_coefficient (ha hb hd d1 d2 d3 : ℝ) (hha : 0 < ha) (hhb : 0 < hb) (hhd : 0 < hd) (hd1 : 0 < d1)
    (hd2 : 0 < d2) (hd3 : 0 < d3) (hne : hd + 0 * d3 ≠ 0) :
    deriv (fun t ↦ ha + t * d1 - (hb + t * d2) ^ 2 / (hd + t * d3)) 0 = d1 - 2 * (hb / hd) * d2 + (hb / hd) ^ 2 * d3 := by
  have hder : HasDerivAt (fun t ↦ ha + t * d1 - (hb + t * d2) ^ 2 / (hd + t * d3)) _ 0 :=
    (((hasDerivAt_id' _).mul_const d1).const_add ha).fun_sub (((((hasDerivAt_id' _).mul_const d2).const_add hb).fun_pow 2).fun_div (((hasDerivAt_id' _).mul_const d3).const_add hd) (by positivity))
  rw [hder.deriv]
  field_simp
  ring

end PolicyIterationForRunToRun
